import Mathlib

/-!
# Transverse magnetic waves along a plasma slab between two electrodes

A slab of cold, collisionless, linearly responding electrons and fixed ions fills |z| < dd; vacuum sheaths of thickness ss separate it from perfectly conducting electrodes. Transverse magnetic waves vary as exp(ikx − iωt), with q² = k² − ω²/c². In the upper sheath the magnetic field is proportional to cosh(q(dd + ss − z)).

In the circuit approximation (dense slab, long waves, thin sheaths), everything below height z has inductance per square Λ(z). The length ℓ = Λ/μ₀ obeys dℓ/dz = 1 − ℓ²/dl², where dl is the local skin depth c/ωₚ and ωₚ the plasma frequency. The values of ℓ for the symmetric and antisymmetric modes (magnetic field even and odd in z) are ys and ya. In a uniform slab, w = Λ/(μ₀·dl) obeys the Riccati equation dw/dξ = 1 − w², with ξ = z/dl.
-/

open Real

namespace TransverseMagneticWavesAlongAPlasma

/-- For the sheath magnetic field H(z) = cosh(q(dd + ss − z)), the logarithmic derivative (dH/dz)/H at the slab edge z = dd equals −q·tanh(q·ss). -/
theorem sheath_field_log_derivative_at_slab_edge (q dd ss : ℝ) (hq : 0 < q) (hdd : 0 < dd) (hss : 0 < ss) :
    deriv (fun z ↦ cosh (q * (dd + ss - z))) dd / cosh (q * (dd + ss - dd)) = (-q) * tanh (q * ss) := by
  have hder : HasDerivAt (fun z ↦ cosh (q * (dd + ss - z))) _ dd :=
    (((hasDerivAt_id' _).const_sub (dd + ss)).const_mul q).cosh
  rw [hder.deriv]
  simp only [Real.sinh_eq, Real.cosh_eq, Real.tanh_eq_sinh_div_cosh]
  field_simp
  ring

/-- For w > 0, the derivative of 1/w with respect to w, multiplied by the Riccati rate 1 − w², equals 1 − 1/w², the same rate evaluated at 1/w. -/
theorem reciprocal_inductance_has_same_riccati_rate (w : ℝ) (hw : 0 < w) :
    deriv (fun w ↦ 1 / w) w * (1 - w ^ 2) = 1 - 1 / w ^ 2 := by
  have hder : HasDerivAt (fun w ↦ 1 / w) _ w :=
    (hasDerivAt_const _ 1).fun_div (hasDerivAt_id' _) (by positivity)
  rw [hder.deriv]
  field_simp
  ring

/-- The product-rule expression for d(ys·ya)/dz, with the rates 1 − ys²/dl² and 1 − ya²/dl² inserted for the two modes, factors as (ys + ya)(1 − ys·ya/dl²). -/
theorem mode_inductance_product_rate_factorizes (dl ys ya : ℝ) (hdl : 0 < dl) (hys : 0 < ys) (hya : 0 < ya) :
    (1 - ys ^ 2 / dl ^ 2) * ya + ys * (1 - ya ^ 2 / dl ^ 2) = (ys + ya) * (1 - ys * ya / dl ^ 2) := by
  ring

end TransverseMagneticWavesAlongAPlasma
